import Mathlib

/-!
# Core and gap margins versus mandrel shift in spacer-defined double patterning

In spacer-defined double patterning, each period holds two trenches: a core where the mandrel stood and a gap between the spacers of neighbouring mandrels. A trench fails to fill if it is narrower than a limit. Both widths are Gaussian, with standard deviation xa for the core and xb for the gap. When the two mean widths are equal, each exceeds the limit by the length xT. Shifting the mean mandrel width by δ widens the core and narrows the gap by δ, leaving xa and xb unchanged. A trench's margin is its mean excess over the limit divided by its standard deviation: z_c = (xT + δ)/xa for the core and z_g = (xT − δ)/xb for the gap. The balancing shift is δ* = −xT(xb − xa)/(xa + xb), and xe is a further widening of the mandrel beyond δ*. All four variables are positive.
-/

open Real

namespace CoreAndGapMarginsVersusMandrel

/-- At the mandrel shift δ*, the core margin equals 2·xT/(xa + xb). -/
theorem core_margin_at_balancing_shift (xa xb xT : ℝ) (hxa : 0 < xa) (hxb : 0 < xb) (hxT : 0 < xT) :
    (xT - xT * (xb - xa) / (xa + xb)) / xa = 2 * xT / (xa + xb) := by
  field_simp
  ring

/-- At the mandrel shift δ*, the gap margin equals 2·xT/(xa + xb). -/
theorem gap_margin_at_balancing_shift (xa xb xT : ℝ) (hxa : 0 < xa) (hxb : 0 < xb) (hxT : 0 < xT) :
    (xT + xT * (xb - xa) / (xa + xb)) / xb = 2 * xT / (xa + xb) := by
  field_simp
  ring

/-- At fixed xa and xT, the derivative of the common margin z* = 2·xT/(xa + xb) with respect to the gap's standard deviation xb is −z*/(xa + xb). -/
theorem common_margin_deriv_wrt_gap_sigma (xa xb xT : ℝ) (hxa : 0 < xa) (hxb : 0 < xb) (hxT : 0 < xT) :
    deriv (fun xb ↦ 2 * xT / (xa + xb)) xb = (-(2 * xT / (xa + xb))) / (xa + xb) := by
  have hder : HasDerivAt (fun xb ↦ 2 * xT / (xa + xb)) _ xb :=
    (hasDerivAt_const _ (2 * xT)).fun_div ((hasDerivAt_id' _).const_add xa) (by positivity)
  rw [hder.deriv]
  field_simp
  ring

/-- At the shift δ* + xe, where the margins are z_c = z* + xe/xa and z_g = z* − xe/xb with z* = 2·xT/(xa + xb), the quantity xa²·xb²·(z_c² − z_g²) equals (xb² − xa²)·xe² + 4·xT·xa·xb·xe. -/
theorem squared_margin_difference_beyond_balancing_shift (xa xb xT xe : ℝ) (hxa : 0 < xa) (hxb : 0 < xb) (hxT : 0 < xT) (hxe : 0 < xe) :
    xa ^ 2 * xb ^ 2 * ((2 * xT / (xa + xb) + xe / xa) ^ 2 - (2 * xT / (xa + xb) - xe / xb) ^ 2) = (xb ^ 2 - xa ^ 2) * xe ^ 2 + 4 * xT * xa * xb * xe := by
  field_simp
  ring

end CoreAndGapMarginsVersusMandrel
